import Mathlib

/-!
# Endurance of a resistive memory cell with imbalance between set and reset

The defect balance x of a resistive memory cell starts at zero and changes in each set–reset cycle by an independent, identically distributed, bounded step of mean μ and variance s² (written vs in one theorem; s is the standard deviation). The cell fails when x reaches +w or −w, so w is the half-width of the window. The scaled balance is y = x/w and the scaled imbalance is a = μw/s².

For steps small compared with w, the mean endurance is (w²/s²)u(0), where u solves ½u″ + au′ = −1 with u(±1) = 0. For a ≠ 0, u(y) = {[cosh 2a − exp(−2ay)]/sinh 2a − y}/a, and u1 denotes du/dy.

For single-defect steps, the balance changes by +1 with probability p, by −1 with probability q, and otherwise stays unchanged. Then μ = p − q and vs = p + q − (p − q)².
-/

open Real

namespace EnduranceOfAResistiveMemoryCell

/-- For a > 0, the function u(y) = {[cosh 2a − exp(−2ay)]/sinh 2a − y}/a has the derivative u1 = 2 exp(−2ay)/sinh 2a − 1/a with respect to the scaled balance y. -/
theorem derivative_of_scaled_endurance_function (a y u1 : ℝ) (ha : 0 < a) (eu1 : u1 = 2 * exp ((-2) * a * y) / sinh (2 * a) - 1 / a) :
    deriv (fun y ↦ ((cosh (2 * a) - exp ((-2) * a * y)) / sinh (2 * a) - y) / a) y = u1 := by
  subst eu1
  have hder : HasDerivAt (fun y ↦ ((cosh (2 * a) - exp ((-2) * a * y)) / sinh (2 * a) - y) / a) _ y :=
    (((((hasDerivAt_id' _).const_mul ((-2) * a)).exp.const_sub (cosh (2 * a))).div_const (sinh (2 * a))).fun_sub (hasDerivAt_id' _)).div_const a
  rw [hder.deriv]
  field_simp

/-- For single-defect steps with p, q > 0 and nonzero variance vs, the mean change of x² in one cycle, divided by vs, equals 1 + 2a·x/w + μ²/vs, where μ = p − q and a = μw/vs. -/
theorem mean_change_of_squared_balance_over_variance (w x p q vs : ℝ) (hw : 0 < w) (hp : 0 < p) (hq : 0 < q) (hne : vs ≠ 0)
    (evs : vs = p + q - (p - q) ^ 2) :
    (p * (x + 1) ^ 2 + q * (x - 1) ^ 2 - (p + q) * x ^ 2) / vs = 1 + (p - q) * w / vs * 2 * x / w + (p - q) ^ 2 / vs := by
  subst evs
  field_simp
  ring

/-- For positive a, w and s, and with μ = as²/w, the ratio μ/(s² + μ²) of the mean step to the mean square step equals (a/w)/(1 + a²s²/w²). -/
theorem step_mean_over_mean_square_in_terms_of_scaled_imbalance (a w s : ℝ) (ha : 0 < a) (hw : 0 < w) (hs : 0 < s) :
    a * s ^ 2 / w / (s ^ 2 + (a * s ^ 2 / w) ^ 2) = a / w / (1 + a ^ 2 * s ^ 2 / w ^ 2) := by
  field_simp

end EnduranceOfAResistiveMemoryCell
